import Mathlib

/-!
# Mean-field currents and velocities in the open TASEP

In the open totally asymmetric simple exclusion process, particles hop at unit rate to an empty right neighbour, enter at rate α and leave at rate β. The ends act as reservoirs of densities α and 1−β. The mean-field premise treats neighbouring occupations as independent: a bond carries the current ρᵢ(1−ρᵢ₊₁), and a uniform density ρ carries j(ρ) = ρ(1−ρ). A stationary current Jc gives the recursion ρᵢ₊₁ = 1−Jc/ρᵢ, which for Jc < 1/4 has the lower fixed point rm and the upper one 1−rm.

In the step and bond identities, r and s are the densities ρᵢ and ρᵢ₊₁. In the current differences and the wall velocity, r is α and s is β. In the derivatives, r is a uniform density; ep·d1, ep·d2, ep·d3 are its perturbations on sites i−1, i, i+1, with amplitude ep.
-/

open Real

namespace MeanFieldCurrentsAndVelocitiesIn

/-- For positive densities r, s and positive current Jc, the images of s and r under the recursion ρ ↦ 1 − Jc/ρ differ by the step s − r multiplied by Jc/(r·s). -/
theorem next_density_step_proportional_to_previous (r s Jc : ℝ) (hr : 0 < r) (hs : 0 < s) (hJc : 0 < Jc) :
    1 - Jc / s - (1 - Jc / r) = Jc * (s - r) / (r * s) := by
  field_simp
  ring

/-- The mean-field current r(1 − s) from a site of density r to its neighbour of density s is the drift term j(r) plus the gradient term r(r − s). -/
theorem bond_current_eq_drift_plus_gradient_term (r s : ℝ) (hr : 0 < r) (hs : 0 < s) :
    r * (1 - s) = r * (1 - r) + r * (r - s) := by
  ring

/-- For entry rate r and exit rate s, the difference j(r) − j(s) equals (r − s)(1 − r − s). -/
theorem current_difference_of_boundary_rates_factorizes (r s : ℝ) (hr : 0 < r) (hs : 0 < s) :
    r * (1 - r) - s * (1 - s) = (r - s) * (1 - r - s) := by
  ring

/-- If the left reservoir density r differs from the upper fixed point 1 − rm, then j(r) − j(rm) equals the ratio (r − rm)/(1 − rm − r) times the squared distance between r and 1 − rm. -/
theorem current_difference_from_fixed_point (r rm : ℝ) (hr : 0 < r) (hrm : 0 < rm) (hne : 1 - rm - r ≠ 0) :
    r * (1 - r) - rm * (1 - rm) = (r - rm) / (1 - rm - r) * (1 - rm - r) ^ 2 := by
  field_simp
  ring

/-- Perturb a uniform density r by ep·d1, ep·d2, ep·d3 on three consecutive sites, with d1, d2, d3 positive. The derivative with respect to ep, at ep = 0, of the mean-field inflow minus outflow of the middle site is (1 − r)·d1 + r·d3 − d2. -/
theorem linearized_net_inflow_at_uniform_density (r d1 d2 d3 : ℝ) (hr : 0 < r) (hd1 : 0 < d1) (hd2 : 0 < d2) (hd3 : 0 < d3) :
    deriv (fun ep ↦ (r + ep * d1) * (1 - r - ep * d2) - (r + ep * d2) * (1 - r - ep * d3)) 0 = (1 - r) * d1 + r * d3 - d2 := by
  have hder : HasDerivAt (fun ep ↦ (r + ep * d1) * (1 - r - ep * d2) - (r + ep * d2) * (1 - r - ep * d3)) _ 0 :=
    ((((hasDerivAt_id' _).mul_const d1).const_add r).fun_mul (((hasDerivAt_id' _).mul_const d2).const_sub (1 - r))).fun_sub ((((hasDerivAt_id' _).mul_const d2).const_add r).fun_mul (((hasDerivAt_id' _).mul_const d3).const_sub (1 - r)))
  rw [hder.deriv]
  ring

/-- The derivative of the current j(r) = r(1 − r) with respect to the density r is 1 − 2r. -/
theorem derivative_of_current_with_respect_to_density (r : ℝ) (hr : 0 < r) :
    deriv (fun r ↦ r * (1 - r)) r = 1 - 2 * r := by
  have hder : HasDerivAt (fun r ↦ r * (1 - r)) _ r :=
    (hasDerivAt_id' _).fun_mul ((hasDerivAt_id' _).const_sub 1)
  rw [hder.deriv]
  ring

/-- For a wall between unequal densities, r on the left and 1 − s on the right, the jump in current divided by the jump in density, which is the wall velocity, equals the exit rate s minus the entry rate r. -/
theorem wall_velocity_eq_exit_rate_minus_entry_rate (r s : ℝ) (hr : 0 < r) (hs : 0 < s) (hne : r - (1 - s) ≠ 0) :
    (r * (1 - r) - (1 - s) * s) / (r - (1 - s)) = s - r := by
  field_simp
  ring

end MeanFieldCurrentsAndVelocitiesIn
